import Mathlib

/-!
# Shifted Fermi circle and the optical-phonon emission threshold in a two-dimensional electron gas

A two-dimensional electron gas has the band energy ħ²k²/(2·mass), where mass is the effective mass and hb denotes ħ. Electrons fill a Fermi circle of radius kF centred at (k0, 0) and drift along x with velocity v = ħ·k0/mass. A state with wave number kk at angle φ from the x axis is occupied if cos φ > c, where c = (kk² + k0² − kF²)/(2·kk·k0).

Electrons emit optical phonons of fixed energy ħω, which requires an empty final state. kw is the wave number of an electron with energy ħω, so ω = ħ·kw²/(2·mass). The threshold drift velocity for emission is ω/(2·kF) at high density (2·kF > kw) and ħ(kw − kF)/mass at low density (2·kF < kw). (px, py) is an electron's wave vector measured from the circle's centre, and (Qx, Qy) is the emitted phonon's in-plane wave vector.
-/

open Real

namespace ShiftedFermiCircleAndTheOptical

/-- For the bound c on cos φ that decides occupation on the ring of radius kk, 1 − c factors as (k₊ − kk)(kk + k₋)/(2·kk·k0), where k₊ = kF + k0 and k₋ = kF − k0. -/
theorem one_sub_occupation_cosine_bound_factorization (kF k0 kk : ℝ) (hkF : 0 < kF) (hk0 : 0 < k0) (hkk : 0 < kk) :
    1 - (kk ^ 2 + k0 ^ 2 - kF ^ 2) / (2 * kk * k0) = (kF + k0 - kk) * (kk + kF - k0) / (2 * kk * k0) := by
  field_simp
  ring

/-- For the bound c on cos φ that decides occupation on the ring of radius kk, 1 + c factors as (kk − k₋)(kk + k₊)/(2·kk·k0), where k₊ = kF + k0 and k₋ = kF − k0. -/
theorem one_add_occupation_cosine_bound_factorization (kF k0 kk : ℝ) (hkF : 0 < kF) (hk0 : 0 < k0) (hkk : 0 < kk) :
    1 + (kk ^ 2 + k0 ^ 2 - kF ^ 2) / (2 * kk * k0) = (kk - kF + k0) * (kk + kF + k0) / (2 * kk * k0) := by
  field_simp
  ring

/-- The band energy at the front of the shifted Fermi circle, (k0 + kF, 0), exceeds that at its rear, (k0 − kF, 0), by 2ħ·kF·v, where v is the drift velocity. -/
theorem front_rear_energy_difference (kF k0 mass hb : ℝ) (hkF : 0 < kF) (hk0 : 0 < k0) (hmass : 0 < mass) (hhb : 0 < hb) :
    hb ^ 2 * ((kF + k0) ^ 2 - (kF - k0) ^ 2) / (2 * mass) = 2 * hb * kF * (hb * k0 / mass) := by
  ring

/-- The high-density expression ω/(2·kF) for the threshold velocity minus the low-density expression ħ(kw − kF)/mass equals ħ(kw − 2·kF)²/(4·mass·kF). -/
theorem threshold_velocity_branches_difference (kF mass hb kw : ℝ) (hkF : 0 < kF) (hmass : 0 < mass) (hhb : 0 < hb) (hkw : 0 < kw) :
    hb * kw ^ 2 / (2 * mass) / (2 * kF) - hb * (kw - kF) / mass = hb * (kw - 2 * kF) ^ 2 / (4 * mass * kF) := by
  field_simp
  ring

/-- When an electron's wave vector, measured from the circle's centre, changes from p = (px, py) to p − Q with Q = (Qx, Qy), the band energy it loses equals ħ·v·Qx minus ħ²(|p − Q|² − |p|²)/(2·mass), its gain of kinetic energy in the frame moving at the drift velocity v. -/
theorem emission_energy_loss_in_drifting_frame (k0 mass hb px py Qx Qy : ℝ) (hk0 : 0 < k0) (hmass : 0 < mass) (hhb : 0 < hb) :
    hb ^ 2 * ((k0 + px) ^ 2 + py ^ 2 - (k0 + px - Qx) ^ 2 - (py - Qy) ^ 2) / (2 * mass) = hb * (hb * k0 / mass) * Qx - hb ^ 2 * ((px - Qx) ^ 2 + (py - Qy) ^ 2 - px ^ 2 - py ^ 2) / (2 * mass) := by
  ring

end ShiftedFermiCircleAndTheOptical
